import Mathlib

/-!
# The Eilenberger functional to second order for a plane-wave gap

Consider a clean superconductor with weak-coupling isotropic singlet pairing, an inversion-symmetric Fermi surface, zero vector potential and gap Δ = Dl·exp(iq·r), with Dl small and real. Let w = (2n+1)πk_BT be a Matsubara energy and kap = ħv·q/2, with v the Fermi velocity. Write the anomalous propagators as f = (s + ip)·exp(iq·r) and f† = (s + ip)·exp(−iq·r), with real s even and real p odd in v. To second order, the propagator-dependent part of Eilenberger's free-energy functional at this Matsubara energy is the Fermi-surface average of

Q(s, p) = −2·Dl·s + w·(s² − p²) − 2·kap·s·p.

The linearised Eilenberger equation gives f = Δ/(w + i·kap). The theorems are algebraic identities for Q at one velocity, before averaging. In them sv and pv are values of s and p, and Wq = Q(sv, pv). Dl, w, kap, sv and pv are assumed positive.
-/

open Real

namespace TheEilenbergerFunctionalToSecondOrder

/-- At s = Dl·w/(w² + kap²) and p = −Dl·kap/(w² + kap²), the real and imaginary parts of the linearised solution Dl/(w + i·kap), the integrand Q equals −Dl²·w/(w² + kap²). -/
theorem integrand_at_linearised_solution (Dl w kap : ℝ) (hDl : 0 < Dl) (hw : 0 < w) (hkap : 0 < kap) :
    (-2) * Dl * (Dl * w / (w ^ 2 + kap ^ 2)) + w * ((Dl * w / (w ^ 2 + kap ^ 2)) ^ 2 - ((-Dl) * kap / (w ^ 2 + kap ^ 2)) ^ 2) - 2 * kap * (Dl * w / (w ^ 2 + kap ^ 2)) * ((-Dl) * kap / (w ^ 2 + kap ^ 2)) = (-Dl ^ 2) * w / (w ^ 2 + kap ^ 2) := by
  field_simp
  ring

/-- At fixed s = sv, the integrand Q at the stationary value p = −kap·sv/w exceeds its value Wq at a positive p = pv by w·(pv + kap·sv/w)². -/
theorem integrand_at_stationary_p_exceeds_by_square (Dl w kap sv pv Wq : ℝ) (hDl : 0 < Dl) (hw : 0 < w) (hkap : 0 < kap) (hsv : 0 < sv)
    (hpv : 0 < pv) (eWq : Wq = (-2) * Dl * sv + w * (sv ^ 2 - pv ^ 2) - 2 * kap * sv * pv) :
    (-2) * Dl * sv + w * (sv ^ 2 - ((-kap) * sv / w) ^ 2) - 2 * kap * sv * ((-kap) * sv / w) - Wq = w * (pv + kap * sv / w) ^ 2 := by
  subst eWq
  field_simp
  ring

/-- At fixed s = sv, replacing the stationary value p = −kap·sv/w of the propagator's velocity-odd part by p = 0 lowers the integrand Q by kap²·sv²/w. -/
theorem dropping_odd_part_lowers_integrand (Dl w kap sv : ℝ) (hDl : 0 < Dl) (hw : 0 < w) (hkap : 0 < kap) (hsv : 0 < sv) :
    (-2) * Dl * sv + w * (sv ^ 2 - ((-kap) * sv / w) ^ 2) - 2 * kap * sv * ((-kap) * sv / w) - ((-2) * Dl * sv + w * (sv ^ 2 - 0 ^ 2) - 2 * kap * sv * 0) = kap ^ 2 * sv ^ 2 / w := by
  field_simp
  ring

end TheEilenbergerFunctionalToSecondOrder
